import Mathlib

/-!
# Phonon heat capacity and resonant scattering by paramagnetic ions

Phonons carry heat through an insulating crystal and are scattered resonantly by dilute, immobile two-level paramagnetic ions. The phonons have a single sound speed, and the local strain flips the ions. The strain amplitude of a phonon is taken as its wave number times its displacement amplitude. The ions' splitting frequencies are spread uniformly over a band, and the phonon frequency lies inside it.

In the first theorem, en is the phonon energy ħω and tt is the thermal energy k_BT. In the second, hb is ħ, gg the coupling energy per unit strain, w the angular frequency of the phonon, r the mass density, vv the sound speed, vol the crystal volume, nn the number of ions per volume, and dw the width of the band in angular frequency.
-/

open Real

namespace PhononHeatCapacityAndResonantScattering

/-- The phonon energy times the derivative of the Bose occupation with respect to the thermal energy k_BT equals x²eˣ/(eˣ − 1)², with x = ħω/k_BT. This is the heat capacity of one phonon mode in units of k_B. -/
theorem mode_heat_capacity_from_bose_occupation (en tt : ℝ) (hen : 0 < en) (htt : 0 < tt) (hne : exp (en / tt) - 1 ≠ 0)
    (hne1 : (exp (en / tt) - 1) ^ 2 ≠ 0) :
    en * deriv (fun tt ↦ 1 / (exp (en / tt) - 1)) tt = (en / tt) ^ 2 * exp (en / tt) / (exp (en / tt) - 1) ^ 2 := by
  have hder : HasDerivAt (fun tt ↦ 1 / (exp (en / tt) - 1)) _ tt :=
    (hasDerivAt_const _ 1).fun_div (((hasDerivAt_const _ en).fun_div (hasDerivAt_id' _) (by positivity)).exp.sub_const 1) hne
  rw [hder.deriv]
  ring

/-- The golden-rule factor 2π/ħ², the squared strain matrix element per phonon and the number of ions per unit angular frequency multiply to π gg² nn w/(hb r vv² dw). The crystal volume cancels from this rate coefficient. -/
theorem resonant_rate_coefficient_of_ion_band (hb gg w r vv vol nn dw : ℝ) (hhb : 0 < hb) (hgg : 0 < gg) (hw : 0 < w) (hr : 0 < r)
    (hvv : 0 < vv) (hvol : 0 < vol) (hnn : 0 < nn) (hdw : 0 < dw) :
    2 * π / hb ^ 2 * gg ^ 2 * (w / vv) ^ 2 * hb / (2 * r * vol * w) * nn * vol / dw = π * gg ^ 2 * nn * w / (hb * r * vv ^ 2 * dw) := by
  field_simp

end PhononHeatCapacityAndResonantScattering
